import Mathlib

/-!
# Metal deposition with competing hydrogen evolution: identities for the current efficiency

A metal deposits on a rotating disk while hydrogen evolves independently. Deposition is first order in the metal ion, supplied by steady diffusion; reverse reactions are neglected. Cathodic current densities are positive; the polarisation u is the metal's equilibrium potential minus the electrode potential.

The metal current iM obeys 1/iM = 1/iL + 1/ik, with limiting current iL, kinetic current ik = iM0·exp(a·u) and exchange current iM0. The hydrogen current is iH = iH0·exp(b·u), with iH0 its value at zero polarisation. The Tafel exponents satisfy a > b > 0; d = a−b and p = b/a. Further, th = iM/iL, and rat = iH/iM is the hydrogen loss, giving current efficiency 1/(1+rat). Define X = iH/((1−p)·iL) and Y = iH/(p·ik); w is a weight. Where sl appears, a, b and sl are the local u-derivatives of ln ik, ln iH and ln iL.
-/

open Real

namespace MetalDepositionWithCompetingHydrogenEvolution

/-- At cathodic polarisation, the metal current equals the kinetic current times 1 − th, where th is the metal current as a fraction of the limiting current. -/
theorem metal_current_eq_kinetic_current_mul_one_sub_fraction (u b d iL iM0 a ik iM th : ℝ) (hu : 0 < u) (hb : 0 < b) (hd : 0 < d) (hiL : 0 < iL)
    (hiM0 : 0 < iM0) (ea : a = b + d) (eik : ik = iM0 * exp (a * u))
    (eiM : iM = 1 / (1 / iL + 1 / ik)) (eth : th = iM / iL) :
    ik * (1 - th) = iM := by
  subst eth eiM eik ea
  field_simp
  ring

/-- The exponents b and −(a − b) of the transport term iH/iL and the kinetic term iH/ik of the hydrogen loss, weighted by 1 − w and w, add up to b − w·a. -/
theorem weighted_exponent_eq_b_sub_w_mul_a (b d w a : ℝ) (hb : 0 < b) (hd : 0 < d) (hw : 0 < w) (ea : a = b + d) :
    (1 - w) * b - w * (a - b) = b - w * a := by
  subst ea
  ring

/-- At cathodic polarisation, the hydrogen loss iH/iM is the arithmetic mean of X and Y with weights 1 − p and p. -/
theorem hydrogen_loss_eq_weighted_arithmetic_mean (u b d iL iM0 iH0 iH a p X ik Y iM rat : ℝ) (hu : 0 < u) (hb : 0 < b) (hd : 0 < d)
    (hiL : 0 < iL) (hiM0 : 0 < iM0) (hiH0 : 0 < iH0) (hne : (1 - p) * iL ≠ 0)
    (eiH : iH = iH0 * exp (b * u)) (ea : a = b + d) (ep : p = b / a)
    (eX : X = iH / ((1 - p) * iL)) (eik : ik = iM0 * exp (a * u)) (eY : Y = iH / (p * ik))
    (eiM : iM = 1 / (1 / iL + 1 / ik)) (erat : rat = iH / iM) :
    (1 - p) * X + p * Y = rat := by
  subst erat eiM eY eik eX ep ea eiH
  grind

/-- At cathodic polarisation, the ratio of the scaled transport term X to the scaled kinetic term Y is p·ik/((1 − p)·iL), in which the hydrogen current does not appear. -/
theorem ratio_of_scaled_transport_and_kinetic_terms (u b d iL iM0 iH0 iH a p X ik Y : ℝ) (hu : 0 < u) (hb : 0 < b) (hd : 0 < d)
    (hiL : 0 < iL) (hiM0 : 0 < iM0) (hiH0 : 0 < iH0) (hne : (1 - p) * iL ≠ 0)
    (eiH : iH = iH0 * exp (b * u)) (ea : a = b + d) (ep : p = b / a)
    (eX : X = iH / ((1 - p) * iL)) (eik : ik = iM0 * exp (a * u)) (eY : Y = iH / (p * ik)) :
    X / Y = p * ik / ((1 - p) * iL) := by
  subst eY eik eX ep ea eiH
  field_simp

/-- At cathodic polarisation, the scaled transport term X equals the hydrogen loss times th/(1 − p). -/
theorem scaled_transport_term_from_loss_and_fraction (u b d iL iM0 iH0 iH a p X ik iM rat th : ℝ) (hu : 0 < u) (hb : 0 < b) (hd : 0 < d)
    (hiL : 0 < iL) (hiM0 : 0 < iM0) (hiH0 : 0 < iH0) (hne : (1 - p) * iL ≠ 0)
    (hne1 : 1 - p ≠ 0) (eiH : iH = iH0 * exp (b * u)) (ea : a = b + d) (ep : p = b / a)
    (eX : X = iH / ((1 - p) * iL)) (eik : ik = iM0 * exp (a * u))
    (eiM : iM = 1 / (1 / iL + 1 / ik)) (erat : rat = iH / iM) (eth : th = iM / iL) :
    X = rat * th / (1 - p) := by
  subst eth erat eiM eik eX ep ea eiH
  field_simp

/-- At cathodic polarisation, the scaled kinetic term Y equals the hydrogen loss times (1 − th)/p. -/
theorem scaled_kinetic_term_from_loss_and_fraction (u b d iL iM0 iH0 iH a ik p Y iM rat th : ℝ) (hu : 0 < u) (hb : 0 < b) (hd : 0 < d)
    (hiL : 0 < iL) (hiM0 : 0 < iM0) (hiH0 : 0 < iH0) (eiH : iH = iH0 * exp (b * u))
    (ea : a = b + d) (eik : ik = iM0 * exp (a * u)) (ep : p = b / a) (eY : Y = iH / (p * ik))
    (eiM : iM = 1 / (1 / iL + 1 / ik)) (erat : rat = iH / iM) (eth : th = iM / iL) :
    Y = rat * (1 - th) / p := by
  subst eth erat eiM eY ep eik ea eiH
  field_simp
  ring

/-- For a positive logarithmic slope sl of the limiting current with sl ≠ a, the expression a·(1 − th) + sl·th for the logarithmic slope of the metal current equals the hydrogen slope b at the fraction th = (a − b)/(a − sl). -/
theorem local_slopes_balance_at_current_fraction (b d sl a : ℝ) (hb : 0 < b) (hd : 0 < d) (hsl : 0 < sl) (hne : a - sl ≠ 0)
    (ea : a = b + d) :
    (b + d) * (1 - (a - b) / (a - sl)) + sl * ((a - b) / (a - sl)) = b := by
  subst ea
  field_simp
  ring

end MetalDepositionWithCompetingHydrogenEvolution
